import Mathlib

/-!
# Background equalisation by a second exposure in electron-beam lithography

An electron beam exposes a pattern in resist on a wafer. Backscattering deposits y times the forward-scattered energy, spread by the Gaussian exp(−r²/β²)/(πβ²). A second, blurred exposure of the inverse pattern, with y/(1 + y) times the dose of the first, is meant to equalise the background. It backscatters in the same way. Forward scattering is taken to cause no blur, and the resist response is linear in dose.

At wave number k, u = β²k²/4, so exp(−u) is the Fourier transform of the backscatter Gaussian. Hid is the Fourier transform of the second beam's profile, which has unit integral.

The exposed area fraction d is constant over a region much wider than both blurs, and the features are much smaller than either. lowG is the energy deposited in unexposed places there, divided by the forward-scattered energy that the first exposure deposits in exposed places.
-/

open Real

namespace BackgroundEqualisationByASecondExposure

/-- If the second beam's profile has the transform Hid = (1 + y)·exp(−u)/(1 + y·exp(−u)), the forward and backscattered energy of the second exposure together have the transform y·exp(−u). This is the transform of the first exposure's backscatter. -/
theorem correction_kernel_matches_pattern_backscatter (u y Hid : ℝ) (hu : 0 < u) (hy : 0 < y)
    (eHid : Hid = (1 + y) * exp (-u) / (1 + y * exp (-u))) :
    y / (1 + y) * Hid * (1 + y * exp (-u)) = y * exp (-u) := by
  subst eHid
  field_simp

/-- With the second exposure, the contrast between exposed and unexposed places, (E_hi − E_lo)/(E_hi + E_lo) for their deposited energies, is 1/(1 + 2y) for every positive pattern density d. -/
theorem corrected_contrast_independent_of_density (y d lowG : ℝ) (hy : 0 < y) (hd : 0 < d) (hne : 1 + 2 * lowG ≠ 0)
    (elowG : lowG = y * d + y / (1 + y) * (1 + y) * (1 - d)) :
    (1 + lowG - lowG) / (1 + 2 * lowG) = 1 / (1 + 2 * y) := by
  subst elowG
  grind

end BackgroundEqualisationByASecondExposure
